import Mathlib

/-!
# Speciation of dilute hydrofluoric acid with bifluoride

An ideal solution of hydrogen fluoride in water is in equilibrium at fixed temperature and pressure. Its solutes are HF, H⁺, F⁻ and bifluoride, HF₂⁻; the self-ionisation of water is neglected. Their molar concentrations are xs = [HF], hs = [H⁺], fs = [F⁻] and bs = [HF₂⁻]. Cs is the total fluoride, the amount of fluorine atoms in all species per volume. k1 is the dissociation constant of HF ⇌ H⁺ + F⁻, and k2 is the association constant of HF + F⁻ ⇌ HF₂⁻. xs, k1 and k2 are positive.

The theorems take as hypotheses, where needed, the speciation formulas

hs = √(k1·xs·(1 + k2·xs)),
fs = hs/(1 + k2·xs),
bs = hs·k2·xs/(1 + k2·xs),
Cs = xs + hs·(1 + 2·k2·xs)/(1 + k2·xs).

Derivatives are with respect to xs at fixed k1 and k2.
-/

open Real

namespace SpeciationOfDiluteHydrofluoricAcidWith

/-- The concentrations given by the speciation formulas satisfy the mass-action law of bifluoride formation, [HF₂⁻]/([HF][F⁻]) = k2. -/
theorem speciation_satisfies_bifluoride_mass_action (xs k1 k2 hs bs fs : ℝ) (hxs : 0 < xs) (hk1 : 0 < k1) (hk2 : 0 < k2)
    (ehs : hs = √(k1 * xs * (1 + k2 * xs))) (ebs : bs = hs * k2 * xs / (1 + k2 * xs))
    (efs : fs = hs / (1 + k2 * xs)) :
    bs / (xs * fs) = k2 := by
  subst efs ebs ehs
  field_simp

/-- The concentrations given by the speciation formulas satisfy the charge balance [F⁻] + [HF₂⁻] = [H⁺]. -/
theorem speciation_satisfies_charge_balance (xs k1 k2 hs bs fs : ℝ) (hxs : 0 < xs) (hk1 : 0 < k1) (hk2 : 0 < k2)
    (ehs : hs = √(k1 * xs * (1 + k2 * xs))) (ebs : bs = hs * k2 * xs / (1 + k2 * xs))
    (efs : fs = hs / (1 + k2 * xs)) :
    fs + bs = hs := by
  subst efs ebs ehs
  field_simp

/-- The speciation formulas satisfy the fluorine balance: [HF] + [F⁻] + 2[HF₂⁻] equals the total fluoride Cs. -/
theorem speciation_satisfies_fluorine_balance (xs k1 k2 hs Cs bs fs : ℝ) (hxs : 0 < xs) (hk1 : 0 < k1) (hk2 : 0 < k2)
    (ehs : hs = √(k1 * xs * (1 + k2 * xs)))
    (eCs : Cs = xs + hs * (1 + 2 * k2 * xs) / (1 + k2 * xs))
    (ebs : bs = hs * k2 * xs / (1 + k2 * xs)) (efs : fs = hs / (1 + k2 * xs)) :
    xs + fs + 2 * bs = Cs := by
  subst efs ebs eCs ehs
  ring

/-- The factor (1 + 2·k2·xs)/(1 + k2·xs), which multiplies [H⁺] in the formula for the total fluoride, equals 2 − 1/(1 + k2·xs). -/
theorem total_fluoride_factor_eq_two_sub_reciprocal (xs k2 : ℝ) (hxs : 0 < xs) (hk2 : 0 < k2) :
    (1 + 2 * k2 * xs) / (1 + k2 * xs) = 2 - 1 / (1 + k2 * xs) := by
  field_simp
  ring

/-- By the speciation formulas, the hydrogen contained in the solutes, [HF] + [H⁺] + [HF₂⁻], equals the total fluoride Cs. -/
theorem solute_hydrogen_eq_total_fluoride (xs k1 k2 hs Cs bs : ℝ) (hxs : 0 < xs) (hk1 : 0 < k1) (hk2 : 0 < k2)
    (ehs : hs = √(k1 * xs * (1 + k2 * xs)))
    (eCs : Cs = xs + hs * (1 + 2 * k2 * xs) / (1 + k2 * xs))
    (ebs : bs = hs * k2 * xs / (1 + k2 * xs)) :
    xs + hs + bs = Cs := by
  subst ebs eCs ehs
  field_simp
  ring

/-- With [H⁺] given as a function of [HF] by its speciation formula, 2[HF]·d[H⁺]/d[HF] equals [H⁺]·(1 + 2·k2·[HF])/(1 + k2·[HF]). -/
theorem derivative_of_hydrogen_ion_concentration_wrt_hf (xs k1 k2 hs : ℝ) (hxs : 0 < xs) (hk1 : 0 < k1) (hk2 : 0 < k2)
    (ehs : hs = √(k1 * xs * (1 + k2 * xs))) :
    2 * xs * deriv (fun xs ↦ √(k1 * xs * (1 + k2 * xs))) xs = hs * (1 + 2 * k2 * xs) / (1 + k2 * xs) := by
  subst ehs
  have hder : HasDerivAt (fun xs ↦ √(k1 * xs * (1 + k2 * xs))) _ xs :=
    (((hasDerivAt_id' _).const_mul k1).fun_mul (((hasDerivAt_id' _).const_mul k2).const_add 1)).sqrt (by positivity)
  rw [hder.deriv]
  field_simp
  rw [Real.sq_sqrt (by positivity)]
  ring

/-- With [H⁺] given as a function of [HF] by its speciation formula, [HF] times the derivative of [HF] + 2[H⁺] with respect to [HF] equals the total fluoride Cs. -/
theorem total_fluoride_as_derivative_wrt_hf (xs k1 k2 hs Cs : ℝ) (hxs : 0 < xs) (hk1 : 0 < k1) (hk2 : 0 < k2)
    (ehs : hs = √(k1 * xs * (1 + k2 * xs)))
    (eCs : Cs = xs + hs * (1 + 2 * k2 * xs) / (1 + k2 * xs)) :
    xs * deriv (fun xs ↦ xs + 2 * √(k1 * xs * (1 + k2 * xs))) xs = Cs := by
  subst eCs ehs
  have hder : HasDerivAt (fun xs ↦ xs + 2 * √(k1 * xs * (1 + k2 * xs))) _ xs :=
    (hasDerivAt_id' _).fun_add (((((hasDerivAt_id' _).const_mul k1).fun_mul (((hasDerivAt_id' _).const_mul k2).const_add 1)).sqrt (by positivity)).const_mul 2)
  rw [hder.deriv]
  grind

end SpeciationOfDiluteHydrofluoricAcidWith
